import Mathlib

/-!
# Algebraic steps for the elastic form factors of hydrogen-like 1s and 2s states

A nonrelativistic electron is bound to a point charge ζe. With a = a₀/ζ (a₀ the Bohr radius), t = r/a, momentum transfer ħq and x = qa, the ns form factor is ∫₀^∞ u² sin(xt)/(xt) dt. Here u is the normalised reduced radial function: u²/t = 4t·exp(−2t) for 1s and (4t−4t²+t³)·exp(−t)/8 for 2s. F1 and F2 are the 1s and 2s form factors in closed form. The values of Jₘ(λ) = ∫₀^∞ tᵐ exp(−λt) sin(xt) dt are taken as given.

With moments written as ⟨tᵏ⟩ = (k+1)!(n/2)ᵏb(k), Kramers' relation, also taken as given, becomes the recurrence (k+1)²b(k) = 2n(2k+1)b(k−1) + (k²−1)b(k−2). The symbols bA and bB are polynomial candidates for b(k) at n=1 and n=2, respectively. For |x|<2/n the form factor is Σⱼ b(2j)(−y)ʲ, with y = (nx/2)². The theorems treat the indices k and j as real.
-/

open Real

namespace AlgebraicStepsForTheElasticForm

/-- For x > 0, the expression 4J₁(2)/x, with the value of J₁(2) inserted, equals the 1s form factor 1/(1 + (x/2)²)². -/
theorem form_factor_1s_from_sine_integral (x F1 : ℝ) (hx : 0 < x) (eF1 : F1 = 1 / (1 + (x / 2) ^ 2) ^ 2) :
    4 * (2 * 2 * x / (2 ^ 2 + x ^ 2) ^ 2) / x = F1 := by
  subst eF1
  field_simp
  ring

/-- For x > 0, the combination (4J₁(1) − 4J₂(1) + J₃(1))/(8x), with the values of the integrals inserted, equals the 2s form factor (1 − x²)(1 − 2x²)/(1 + x²)⁴. -/
theorem form_factor_2s_from_sine_integrals (x F2 : ℝ) (hx : 0 < x) (eF2 : F2 = (1 - x ^ 2) * (1 - 2 * x ^ 2) / (1 + x ^ 2) ^ 4) :
    (4 * (2 * 1 * x / (1 ^ 2 + x ^ 2) ^ 2) - 4 * (2 * x * (3 * 1 ^ 2 - x ^ 2) / (1 ^ 2 + x ^ 2) ^ 3) + 24 * 1 * x * (1 ^ 2 - x ^ 2) / (1 ^ 2 + x ^ 2) ^ 4) / (8 * x) = F2 := by
  subst eF2
  field_simp
  ring

/-- For k > 0, the polynomial b(k) = (k + 2)/2 satisfies the recurrence for the scaled moments with n = 1. -/
theorem linear_candidate_satisfies_1s_moment_recurrence (k bA : ℝ) (hk : 0 < k) (ebA : bA = (k + 2) / 2) :
    (k + 1) ^ 2 * bA = 2 * (2 * k + 1) * ((k - 1 + 2) / 2) + (k ^ 2 - 1) * ((k - 2 + 2) / 2) := by
  subst ebA
  ring

/-- For k > 0, the polynomial b(k) = (k + 2)(k² + 3k + 4)/8 satisfies the recurrence for the scaled moments with n = 2. -/
theorem cubic_candidate_satisfies_2s_moment_recurrence (k bB : ℝ) (hk : 0 < k) (ebB : bB = (k + 2) * (k ^ 2 + 3 * k + 4) / 8) :
    (k + 1) ^ 2 * bB = 4 * (2 * k + 1) * ((k - 1 + 2) * ((k - 1) ^ 2 + 3 * (k - 1) + 4) / 8) + (k ^ 2 - 1) * ((k - 2 + 2) * ((k - 2) ^ 2 + 3 * (k - 2) + 4) / 8) := by
  subst ebB
  ring

/-- For k > 0, the product (k + 1)(k + 2)(k² + 3k + 4) expands to k⁴ + 6k³ + 15k² + 18k + 8. This product is the left side of the n = 2 recurrence with the cubic candidate inserted, divided by (k + 1)/8. -/
theorem recurrence_2s_left_side_expansion (k : ℝ) (hk : 0 < k) :
    (k + 1) * (k + 2) * (k ^ 2 + 3 * k + 4) = k ^ 4 + 6 * k ^ 3 + 15 * k ^ 2 + 18 * k + 8 := by
  ring

/-- For k > 0, the sum 4(2k + 1)(k² + k + 2) + k(k − 1)(k² − k + 2) expands to k⁴ + 6k³ + 15k² + 18k + 8. This sum is the right side of the n = 2 recurrence with the cubic candidate inserted, divided by (k + 1)/8. -/
theorem recurrence_2s_right_side_expansion (k : ℝ) (hk : 0 < k) :
    4 * (2 * k + 1) * (k ^ 2 + k + 2) + k * (k - 1) * (k ^ 2 - k + 2) = k ^ 4 + 6 * k ^ 3 + 15 * k ^ 2 + 18 * k + 8 := by
  ring

/-- At k = 2j, the cubic candidate for the scaled 2s moments equals (j + 1)(2j² + 3j + 2)/2. -/
theorem cubic_2s_candidate_at_even_index (j : ℝ) :
    (2 * j + 2) * ((2 * j) ^ 2 + 3 * (2 * j) + 4) / 8 = (j + 1) * (2 * j ^ 2 + 3 * j + 2) / 2 := by
  ring

/-- For y > 0, the sum 6/(1 + y)⁴ − 7/(1 + y)³ + 2/(1 + y)² equals (1 − y)(1 − 2y)/(1 + y)⁴, the 2s form factor written in y = x². -/
theorem partial_fractions_combine_to_2s_form_factor (y : ℝ) (hy : 0 < y) :
    6 / (1 + y) ^ 4 - 7 / (1 + y) ^ 3 + 2 / (1 + y) ^ 2 = (1 - y) * (1 - 2 * y) / (1 + y) ^ 4 := by
  field_simp
  ring

end AlgebraicStepsForTheElasticForm
